import Mathlib

/-!
# Energy density released by film debonding, and the stress function of a dislocation below a surface

A linear elastic, isotropic film on a thick substrate carries an equibiaxial tension s. Its Young's modulus is E1 and its Poisson ratio is nu. Behind a long straight debond front, the stress normal to the front is zero and the strain along the front is unchanged, which leaves the uniaxial stress (1 − nu)·s along the front.

Cracks in the film can be built from edge dislocations parallel to the free surface x = 0 of a half-space x > 0, with Burgers vector parallel to the surface. For one at depth t, the stress function is, up to a constant factor, χ = (x − t)·ln(r₁/r₂) − 2xt(x + t)/r₂², with r₁² = (x − t)² + y² and r₂² = (x + t)² + y². Here y is the distance, parallel to the surface, from the plane through the dislocation normal to the surface.
-/

open Real

namespace EnergyDensityReleasedByFilmDebonding

/-- The elastic energy density of the film under equibiaxial tension s exceeds that under the remaining uniaxial stress (1 − nu)·s by (1 − nu²)·s²/(2·E1). -/
theorem energy_density_drop_on_debonding (nu s E1 : ℝ) (hnu : 0 < nu) (hs : 0 < s) (hE1 : 0 < E1) :
    s ^ 2 * (1 - nu) / E1 - ((1 - nu) * s) ^ 2 / (2 * E1) = (1 - nu ^ 2) * s ^ 2 / (2 * E1) := by
  ring

/-- The stress function χ of an edge dislocation at depth t is zero on the surface x = 0 at every distance y > 0. -/
theorem dislocation_stress_function_zero_at_surface (y t : ℝ) (hy : 0 < y) (ht : 0 < t) (hne : (0 + t) ^ 2 + y ^ 2 ≠ 0) :
    (0 - t) * log (((0 - t) ^ 2 + y ^ 2) / ((0 + t) ^ 2 + y ^ 2)) / 2 - 2 * 0 * t * (0 + t) / ((0 + t) ^ 2 + y ^ 2) = 0 := by
  norm_num

end EnergyDensityReleasedByFilmDebonding
